import Mathlib

/-!
# Water and oxygen demand of a hydrofluorocarbon from its bonding

A hydrofluorocarbon reacts with H₂O and O₂ in a steadily operated plasma reactor whose walls neither supply nor remove atoms. The only products are CO₂ and HF. The molecule is connected, each carbon uses four valences, and each H and F is joined to carbon by one single bond.

Per molecule, a is the number of carbon atoms and b the number of hydrogen atoms. The number u counts rings plus the additional bonds in double and triple carbon–carbon bonds. All three are taken as positive real numbers. The number of fluorine atoms is then 2a + 2 − 2u − b. With c for this number, the balanced reaction takes (c − b)/2 molecules of H₂O and a − (c − b)/4 molecules of O₂ per molecule of hydrofluorocarbon.
-/

open Real

namespace WaterAndOxygenDemandOfA

/-- The water demand, half the difference between the numbers of fluorine and hydrogen atoms, equals a + 1 − b − u when the fluorine number is written as 2a + 2 − 2u − b. -/
theorem water_demand_in_terms_of_unsaturation (a b u : ℝ) (ha : 0 < a) (hb : 0 < b) (hu : 0 < u) :
    (2 * a + 2 - 2 * u - b - b) / 2 = a + 1 - b - u := by
  ring

/-- The O₂ demand, the number of carbon atoms minus a quarter of the difference between the numbers of fluorine and hydrogen atoms, equals (a − 1 + b + u)/2 for the same fluorine number. -/
theorem oxygen_demand_in_terms_of_unsaturation (a b u : ℝ) (ha : 0 < a) (hb : 0 < b) (hu : 0 < u) :
    a - (2 * a + 2 - 2 * u - b - b) / 4 = (a - 1 + b + u) / 2 := by
  ring

end WaterAndOxygenDemandOfA
